import Mathlib

/-!
# Operating point and dimensionless parameters of a single-mode spin-torque oscillator

The free layer of a spin-torque nanocontact is modelled as one mode with dimensionless power p and energy en·p, where en is a constant. Its damping rate is the constant Γ₊ = Gd, and its spin-torque antidamping rate is Γ₋ = Gd·z·(1 − p), where z is the current divided by the threshold current. Above threshold (z > 1), the oscillator runs at the power p₀ where these rates balance, with energy E₀ = en·p₀. Small power deviations relax at the rate 2Γₚ, where Γₚ = p₀·d(Γ₊ − Γ₋)/dp. Nl is the nonlinear frequency shift dω/dp, the derivative of the angular frequency with respect to power, and th is the thermal energy k_BT. In the linearised noise model, the ratio of linewidth to Γₚ is fixed by two dimensionless parameters: the nonlinearity ν = Nl·p₀/Γₚ and the noise strength b = Δ₀/(4Γₚ), where Δ₀ = Gd·th/E₀.
-/

open Real

namespace OperatingPointAndDimensionlessParametersOf

/-- At the power p₀ = 1 − 1/z, the net damping Γ₊ − Γ₋ vanishes. -/
theorem damping_balances_spin_torque_at_operating_power (Gd z : ℝ) (hGd : 0 < Gd) (hz : 0 < z) :
    Gd - Gd * z * (1 - (1 - 1 / z)) = 0 := by
  field_simp
  ring

/-- The relaxation parameter Γₚ, the product of p₀ = 1 − 1/z and the derivative of the net damping with respect to power, equals Gd·(z − 1). The derivative may be taken at any positive power p. -/
theorem relaxation_parameter_eq_damping_mul_supercriticality (p Gd z : ℝ) (hp : 0 < p) (hGd : 0 < Gd) (hz : 0 < z) :
    (1 - 1 / z) * deriv (fun p ↦ Gd - Gd * z * (1 - p)) p = Gd * (z - 1) := by
  have hder : HasDerivAt (fun p ↦ Gd - Gd * z * (1 - p)) _ p :=
    (((hasDerivAt_id' _).const_sub 1).const_mul (Gd * z)).const_sub Gd
  rw [hder.deriv]
  field_simp

/-- For positive Nl and z ≠ 1, the nonlinearity ν = Nl·p₀/Γₚ, with p₀ = 1 − 1/z and Γₚ = Gd·(z − 1), equals Nl/(Gd·z). -/
theorem nonlinearity_in_terms_of_current_ratio (Nl Gd z : ℝ) (hNl : 0 < Nl) (hGd : 0 < Gd) (hz : 0 < z) (hne : Gd * (z - 1) ≠ 0) :
    Nl * (1 - 1 / z) / (Gd * (z - 1)) = Nl / (Gd * z) := by
  grind

/-- For z ≠ 1, the noise strength b = Δ₀/(4Γₚ), with Δ₀ = Gd·th/(en·(1 − 1/z)) and Γₚ = Gd·(z − 1), equals (th/en)·z/(4(z − 1)²), independent of the damping rate Gd. -/
theorem noise_strength_in_terms_of_current_ratio (Gd th en z : ℝ) (hGd : 0 < Gd) (hth : 0 < th) (hen : 0 < en) (hz : 0 < z)
    (hne : 4 * Gd * (z - 1) ≠ 0) (hne1 : en * (1 - 1 / z) ≠ 0) (hne2 : 4 * (z - 1) ^ 2 ≠ 0) :
    Gd * th / (en * (1 - 1 / z)) / (4 * Gd * (z - 1)) = th / en * z / (4 * (z - 1) ^ 2) := by
  field_simp

end OperatingPointAndDimensionlessParametersOf
